import Mathlib

/-!
# Field dependence of drift and diffusion for hopping ions

Independent ions of charge qs hop without memory along a chain of equivalent sites, a distance ls apart, in a uniform field Fs. Ts is the thermal energy kT (Boltzmann's constant times the absolute temperature). g is the zero-field Arrhenius hop rate in each direction, ν·exp(−E/Ts), with attempt frequency ν and barrier height E independent of the field. All these quantities are positive.

Each barrier top lies midway between two sites, so the forward and backward rates are g·exp(u) and g·exp(−u), where u = qs·ls·Fs/(2·Ts). Poisson statistics of the hops give the drift velocity v = 2·ls·g·sinh u and the diffusion coefficient along the field D = ls²·g·cosh u; these expressions are taken as given. The ratio of D/v to its Einstein value Ts/(qs·Fs) is R = u/tanh u. Derivatives are with respect to Fs, with the other quantities fixed.
-/

open Real

namespace FieldDependenceOfDriftAndDiffusion

/-- The field times the field derivative of ln(sinh u), where sinh u is the field-dependent factor of the drift velocity, equals u/tanh u, which is the ratio R. -/
theorem log_slope_of_drift_factor_eq_u_div_tanh_u (qs ls Fs Ts : ℝ) (hqs : 0 < qs) (hls : 0 < ls) (hFs : 0 < Fs) (hTs : 0 < Ts) :
    Fs * deriv (fun Fs ↦ log (sinh (qs * ls * Fs / (2 * Ts)))) Fs = qs * ls * Fs / (2 * Ts) / tanh (qs * ls * Fs / (2 * Ts)) := by
  have hder : HasDerivAt (fun Fs ↦ log (sinh (qs * ls * Fs / (2 * Ts)))) _ Fs :=
    (((hasDerivAt_id' _).const_mul (qs * ls)).div_const (2 * Ts)).sinh.log (by positivity)
  rw [hder.deriv]
  rw [Real.tanh_eq_sinh_div_cosh]
  field_simp

/-- The differential mobility ∂v/∂Fs of the drift velocity v = 2·ls·g·sinh u, multiplied by the thermal energy per charge Ts/qs, equals the diffusion coefficient D = ls²·g·cosh u. -/
theorem einstein_relation_with_differential_mobility (g qs ls Fs Ts : ℝ) (hg : 0 < g) (hqs : 0 < qs) (hls : 0 < ls) (hFs : 0 < Fs)
    (hTs : 0 < Ts) :
    Ts / qs * deriv (fun Fs ↦ 2 * ls * g * sinh (qs * ls * Fs / (2 * Ts))) Fs = ls ^ 2 * g * cosh (qs * ls * Fs / (2 * Ts)) := by
  have hder : HasDerivAt (fun Fs ↦ 2 * ls * g * sinh (qs * ls * Fs / (2 * Ts))) _ Fs :=
    (((hasDerivAt_id' _).const_mul (qs * ls)).div_const (2 * Ts)).sinh.const_mul (2 * ls * g)
  rw [hder.deriv]
  field_simp

end FieldDependenceOfDriftAndDiffusion
